import Mathlib

/-!
# Electronic heating and drag in the transverse motion of a channelled ion

A nonrelativistic ion of mass Mi, speed v and energy En = Mi·v²/2 moves at a small angle ψ to a crystal axis. Its transverse momentum has magnitude pp, so sin ψ = pp/(Mi·v), and its transverse kinetic energy is kk = pp²/(2·Mi). It collides with free electrons at rest, of mass m ≪ Mi; rr = m/Mi. A collision gives an electron energy Tt and momentum q, with components Tt/v along the ion's velocity and qₙ normal to it, where qₙ² = 2·m·Tt·(1 − Tt/(2·m·v²)). Kicks are random in azimuth about the velocity and leave the continuum potential unchanged. With Q the part of q normal to the axis, the squared transverse momentum changes by −2 p⊥·Q + Q². For soft collisions (Tt ≪ 2·m·v²) and small ψ, ⟨Q²⟩ is taken as 2·m·Tt. The stopping power is the sum of Tt per unit path.
-/

open Real

namespace ElectronicHeatingAndDragInThe

/-- The squares of the momentum transfer's components along and normal to the ion's velocity add up to 2·m·Tt, the squared momentum of an electron with energy Tt. -/
theorem momentum_transfer_components_sum_of_squares (m v Tt : ℝ) (hm : 0 < m) (hv : 0 < v) (hTt : 0 < Tt) :
    (Tt / v) ^ 2 + 2 * m * Tt * (1 - Tt / (2 * m * v ^ 2)) = 2 * m * Tt := by
  field_simp
  ring

/-- The kick along the velocity, Tt/v, multiplied by sin ψ = pp/(Mi·v), equals Tt·pp divided by twice the ion's energy Mi·v²/2. -/
theorem parallel_kick_projected_normal_to_axis (Mi v Tt pp : ℝ) (hMi : 0 < Mi) (hv : 0 < v) (hTt : 0 < Tt) (hpp : 0 < pp) :
    Tt / v * pp / (Mi * v) = Tt * pp / (2 * (Mi * v ^ 2 / 2)) := by
  ring

/-- With a mean kick Tt·pp/(2·En) along the transverse momentum and a mean squared kick 2·m·Tt inserted, the mean change in squared transverse momentum divided by 2·Mi equals Tt·(m/Mi − kk/En), where kk = pp²/(2·Mi). This is a heating term minus a drag term. -/
theorem mean_transverse_energy_change_per_collision (m Mi Tt pp En : ℝ) (hm : 0 < m) (hMi : 0 < Mi) (hTt : 0 < Tt) (hpp : 0 < pp)
    (hEn : 0 < En) :
    ((-2) * pp * Tt * pp / (2 * En) + 2 * m * Tt) / (2 * Mi) = Tt * (m / Mi - pp ^ 2 / (2 * Mi) / En) := by
  ring

/-- The transverse heating rate per unit stopping power without drag, rr, divided by the rate with drag, rr − kk/En, equals 1/(1 − kk/(rr·En)), provided the rate with drag is nonzero. -/
theorem ratio_of_heating_rates_without_and_with_drag (En rr kk : ℝ) (hEn : 0 < En) (hrr : 0 < rr) (hkk : 0 < kk) (hne : rr - kk / En ≠ 0)
    (hne1 : 1 - kk / (rr * En) ≠ 0) :
    rr / (rr - kk / En) = 1 / (1 - kk / (rr * En)) := by
  field_simp

end ElectronicHeatingAndDragInThe
